import Mathlib

/-!
# Effective velocities and particle currents of hard rods with two velocities

Classical hard rods of length ell > 0 move on a line and collide elastically. A collision swaps two velocities, so each velocity can be followed as a label that jumps by ell at each collision. Here only two velocities, v1 and v2, occur; velocities and currents are signed, positive to the right. The fillings n1, n2 > 0 count rods of each velocity per unit free length (length not covered by rods). Their moments are Ntwo = n1 + n2 and Jtwo = n1·v1 + n2·v2. The densities per unit total length are rho1 = n1/(1 + ell·Ntwo) and rho2 = n2/(1 + ell·Ntwo). The effective velocities, the labels' mean velocities including jumps, are taken as Veff1 = (1 + ell·Ntwo)·v1 − ell·Jtwo and Veff2 = (1 + ell·Ntwo)·v2 − ell·Jtwo. In the derivatives, rho1 and its current rho1·Veff1 are written out as functions of the fillings, with ell, v1 and v2 fixed.
-/

open Real

namespace EffectiveVelocitiesAndParticleCurrentsOf

/-- The effective velocity Veff1 equals the bare velocity v1 plus the contribution ell·rho2·(Veff1 − Veff2) of the jumps at collisions with labels of velocity v2. -/
theorem effective_velocity_satisfies_collision_equation (ell n1 n2 v1 v2 Jtwo Ntwo Veff1 Veff2 rho2 : ℝ) (hell : 0 < ell) (hn1 : 0 < n1)
    (hn2 : 0 < n2) (eJtwo : Jtwo = n1 * v1 + n2 * v2) (eNtwo : Ntwo = n1 + n2)
    (eVeff1 : Veff1 = (1 + ell * Ntwo) * v1 - ell * Jtwo)
    (eVeff2 : Veff2 = (1 + ell * Ntwo) * v2 - ell * Jtwo)
    (erho2 : rho2 = n2 / (1 + ell * Ntwo)) :
    Veff1 = v1 + ell * rho2 * (Veff1 - Veff2) := by
  subst erho2 eVeff2 eVeff1 eNtwo eJtwo
  field_simp
  ring

/-- The total particle current rho1·Veff1 + rho2·Veff2 equals Jtwo/(1 + ell·Ntwo). -/
theorem particle_current_from_filling_moments (ell n1 n2 v1 v2 Jtwo Ntwo Veff1 Veff2 rho1 rho2 : ℝ) (hell : 0 < ell) (hn1 : 0 < n1)
    (hn2 : 0 < n2) (eJtwo : Jtwo = n1 * v1 + n2 * v2) (eNtwo : Ntwo = n1 + n2)
    (eVeff1 : Veff1 = (1 + ell * Ntwo) * v1 - ell * Jtwo)
    (eVeff2 : Veff2 = (1 + ell * Ntwo) * v2 - ell * Jtwo)
    (erho1 : rho1 = n1 / (1 + ell * Ntwo)) (erho2 : rho2 = n2 / (1 + ell * Ntwo)) :
    rho1 * Veff1 + rho2 * Veff2 = Jtwo / (1 + ell * Ntwo) := by
  subst erho2 erho1 eVeff2 eVeff1 eNtwo eJtwo
  ring

/-- The effective velocity Veff1 equals v1 − ell·(rho1·v1 + rho2·v2) divided by the free fraction of the line, 1 − ell·(rho1 + rho2), taken to be nonzero. -/
theorem effective_velocity_in_terms_of_densities (ell n1 n2 v1 v2 Jtwo Ntwo Veff1 rho1 rho2 : ℝ) (hell : 0 < ell) (hn1 : 0 < n1)
    (hn2 : 0 < n2) (hne : 1 - ell * (rho1 + rho2) ≠ 0) (eJtwo : Jtwo = n1 * v1 + n2 * v2)
    (eNtwo : Ntwo = n1 + n2) (eVeff1 : Veff1 = (1 + ell * Ntwo) * v1 - ell * Jtwo)
    (erho1 : rho1 = n1 / (1 + ell * Ntwo)) (erho2 : rho2 = n2 / (1 + ell * Ntwo)) :
    Veff1 = (v1 - ell * (rho1 * v1 + rho2 * v2)) / (1 - ell * (rho1 + rho2)) := by
  subst erho2 erho1 eVeff1 eNtwo eJtwo
  field_simp
  ring

/-- At fixed n2, the derivative with respect to n1 of the current rho1·Veff1 of rods with velocity v1 equals Veff1 times the derivative of their density rho1 with respect to n1. -/
theorem current_derivative_in_own_filling (ell n1 n2 v1 v2 Jtwo Ntwo Veff1 : ℝ) (hell : 0 < ell) (hn1 : 0 < n1) (hn2 : 0 < n2)
    (eJtwo : Jtwo = n1 * v1 + n2 * v2) (eNtwo : Ntwo = n1 + n2)
    (eVeff1 : Veff1 = (1 + ell * Ntwo) * v1 - ell * Jtwo) :
    deriv (fun n1 ↦ n1 / (1 + ell * (n1 + n2)) * ((1 + ell * (n1 + n2)) * v1 - ell * (n1 * v1 + n2 * v2))) n1 = Veff1 * deriv (fun n1 ↦ n1 / (1 + ell * (n1 + n2))) n1 := by
  subst eVeff1 eNtwo eJtwo
  have hder1 : HasDerivAt (fun n1 ↦ n1 / (1 + ell * (n1 + n2)) * ((1 + ell * (n1 + n2)) * v1 - ell * (n1 * v1 + n2 * v2))) _ n1 :=
    ((hasDerivAt_id' _).fun_div ((((hasDerivAt_id' _).add_const n2).const_mul ell).const_add 1) (by positivity)).fun_mul ((((((hasDerivAt_id' _).add_const n2).const_mul ell).const_add 1).mul_const v1).fun_sub ((((hasDerivAt_id' _).mul_const v1).add_const (n2 * v2)).const_mul ell))
  have hder2 : HasDerivAt (fun n1 ↦ n1 / (1 + ell * (n1 + n2))) _ n1 :=
    (hasDerivAt_id' _).fun_div ((((hasDerivAt_id' _).add_const n2).const_mul ell).const_add 1) (by positivity)
  rw [hder1.deriv, hder2.deriv]
  ring

/-- At fixed n1, the derivative with respect to n2 of the current rho1·Veff1 of rods with velocity v1 equals Veff2, the effective velocity of the other label, times the derivative of rho1 with respect to n2. -/
theorem current_derivative_in_other_filling (ell n1 n2 v1 v2 Jtwo Ntwo Veff2 : ℝ) (hell : 0 < ell) (hn1 : 0 < n1) (hn2 : 0 < n2)
    (eJtwo : Jtwo = n1 * v1 + n2 * v2) (eNtwo : Ntwo = n1 + n2)
    (eVeff2 : Veff2 = (1 + ell * Ntwo) * v2 - ell * Jtwo) :
    deriv (fun n2 ↦ n1 / (1 + ell * (n1 + n2)) * ((1 + ell * (n1 + n2)) * v1 - ell * (n1 * v1 + n2 * v2))) n2 = Veff2 * deriv (fun n2 ↦ n1 / (1 + ell * (n1 + n2))) n2 := by
  subst eVeff2 eNtwo eJtwo
  have hder1 : HasDerivAt (fun n2 ↦ n1 / (1 + ell * (n1 + n2)) * ((1 + ell * (n1 + n2)) * v1 - ell * (n1 * v1 + n2 * v2))) _ n2 :=
    ((hasDerivAt_const _ n1).fun_div ((((hasDerivAt_id' _).const_add n1).const_mul ell).const_add 1) (by positivity)).fun_mul ((((((hasDerivAt_id' _).const_add n1).const_mul ell).const_add 1).mul_const v1).fun_sub ((((hasDerivAt_id' _).mul_const v2).const_add (n1 * v1)).const_mul ell))
  have hder2 : HasDerivAt (fun n2 ↦ n1 / (1 + ell * (n1 + n2))) _ n2 :=
    (hasDerivAt_const _ n1).fun_div ((((hasDerivAt_id' _).const_add n1).const_mul ell).const_add 1) (by positivity)
  rw [hder1.deriv, hder2.deriv]
  field_simp
  ring

end EffectiveVelocitiesAndParticleCurrentsOf
